import Mathlib

/-!
# Undetected errors of a parity check in words of two and three bits

A memory word of n bits, one of them a parity bit, is written with an even number of ones, exposed to a proton beam and read once. Each bit, parity bit included, independently differs from its written value with the same probability p. An error-free checker raises an alarm when the number of ones read is odd, so an error goes undetected when the number of flipped bits is even and not zero. An even number of flips has probability (1 + (1 − 2p)ⁿ)/2, and no flip has probability (1 − p)ⁿ. Their difference is the probability of an undetected error, Uₙ. The theorems take this expression as given and simplify it algebraically for n = 3 and n = 2, with p a positive real number.
-/

open Real

namespace UndetectedErrorsOfAParityCheck

/-- For a three-bit word, the expression for an even number of flips minus that for no flip, (1 + (1 − 2p)³)/2 − (1 − p)³, equals 3p²(1 − p), the probability of exactly two flips. -/
theorem undetected_error_probability_three_bits (p : ℝ) (hp : 0 < p) :
    (1 + (1 - 2 * p) ^ 3) / 2 - (1 - p) ^ 3 = 3 * p ^ 2 * (1 - p) := by
  ring

/-- For a two-bit word, the expression for an even number of flips minus that for no flip, (1 + (1 − 2p)²)/2 − (1 − p)², equals p², the probability that both bits flip. -/
theorem undetected_error_probability_two_bits (p : ℝ) (hp : 0 < p) :
    (1 + (1 - 2 * p) ^ 2) / 2 - (1 - p) ^ 2 = p ^ 2 := by
  ring

end UndetectedErrorsOfAParityCheck
